import Mathlib

/-!
# Conductance prefactor and measured asymmetry in spin-polarised tunnelling

A magnetic tip stands in vacuum above a magnetic island. Independent electrons tunnel elastically, at a rate given by Fermi's golden rule with Bardeen's matrix element, and the tip states are s waves in the vacuum. q0 is the elementary charge, ms the electron mass, hb the reduced Planck constant and kp the decay constant of the wave functions in the vacuum.

Two laterally uniform islands with opposite magnetisation, parallel and antiparallel to the tip, are compared. An asymmetry is the parallel value minus the antiparallel value, divided by their sum. At equal tip height, ga is the asymmetry of the differential conductance at the measuring bias, and gb that of the current at the stabilisation bias. The tip height is first set for equal current on both islands, then frozen. The conductances are then proportional to (1 + ga)/(1 + gb) for parallel and (1 − ga)/(1 − gb) for antiparallel alignment.
-/

open Real

namespace ConductancePrefactorAndMeasuredAsymmetryIn

/-- The factor 2π q0²/hb, multiplied by the square of the matrix-element prefactor 2π hb²/(ms kp) and by the spin factor 1/2, equals 4π³ q0² hb³/(ms² kp²). -/
theorem conductance_prefactor_eq (kp hb ms q0 : ℝ) (hkp : 0 < kp) (hhb : 0 < hb) (hms : 0 < ms) (hq0 : 0 < q0) :
    2 * π * q0 ^ 2 / hb * (2 * π * hb ^ 2 / (ms * kp)) ^ 2 / 2 = 4 * π ^ 3 * q0 ^ 2 * hb ^ 3 / (ms ^ 2 * kp ^ 2) := by
  field_simp
  ring

/-- For conductances proportional to (1 + ga)/(1 + gb) and (1 − ga)/(1 − gb), the asymmetry measured after stabilisation at equal current is (ga − gb)/(1 − ga gb), provided that no denominator vanishes. -/
theorem conductance_asymmetry_after_current_stabilisation (ga gb : ℝ) (hne : (1 + ga) / (1 + gb) + (1 - ga) / (1 - gb) ≠ 0) (hne1 : 1 + gb ≠ 0)
    (hne2 : 1 - gb ≠ 0) (hne3 : 1 - ga * gb ≠ 0) :
    ((1 + ga) / (1 + gb) - (1 - ga) / (1 - gb)) / ((1 + ga) / (1 + gb) + (1 - ga) / (1 - gb)) = (ga - gb) / (1 - ga * gb) := by
  grind

end ConductancePrefactorAndMeasuredAsymmetryIn
